import Mathlib

/-!
# Flow and impurity gradient near a rotating disc electrode

Tin is plated on a rotating disc from a solution with a trace of lead ions, which are carried to the disc by convection and diffusion. The flow is steady, laminar and axisymmetric, and is represented by its leading terms near the wall: the radial velocity is q·r·z and the axial velocity is −q·z². Here z is the height above the disc, r is the distance from its axis, and q is the constant coefficient in these velocities. The diffusion coefficient d of the lead ions is constant. Their steady concentration c is taken to depend on z alone, so that it obeys d·c″ = −q·z²·c′, with primes for derivatives with respect to z. The exponential exp(−q·z³/(3d)) is the concentration gradient c′(z) divided by its value at the wall, c′(0).
-/

open Real

namespace FlowAndImpurityGradientNearA

/-- The flow with radial velocity q·r·z and axial velocity −q·z² has zero divergence, as incompressibility requires. -/
theorem near_wall_flow_has_zero_divergence (z q r : ℝ) (hz : 0 < z) (hq : 0 < q) (hr : 0 < r) :
    deriv (fun r ↦ r * (q * r * z)) r / r + deriv (fun z ↦ (-q) * z ^ 2) z = 0 := by
  have hder1 : HasDerivAt (fun r ↦ r * (q * r * z)) _ r :=
    (hasDerivAt_id' _).fun_mul (((hasDerivAt_id' _).const_mul q).mul_const z)
  have hder2 : HasDerivAt (fun z ↦ (-q) * z ^ 2) _ z :=
    ((hasDerivAt_id' _).fun_pow 2).const_mul (-q)
  rw [hder1.deriv, hder2.deriv]
  field_simp
  ring

/-- The relative concentration gradient exp(−q·z³/(3d)) satisfies the steady convection–diffusion equation: d times its derivative with respect to z equals −q·z² times the gradient itself. -/
theorem exponential_gradient_satisfies_convection_diffusion (z q d : ℝ) (hz : 0 < z) (hq : 0 < q) (hd : 0 < d) :
    d * deriv (fun z ↦ exp ((-q) * z ^ 3 / (3 * d))) z = (-q) * z ^ 2 * exp ((-q) * z ^ 3 / (3 * d)) := by
  have hder : HasDerivAt (fun z ↦ exp ((-q) * z ^ 3 / (3 * d))) _ z :=
    ((((hasDerivAt_id' _).fun_pow 3).const_mul (-q)).div_const (3 * d)).exp
  rw [hder.deriv]
  field_simp
  ring

end FlowAndImpurityGradientNearA
